import Mathlib

/-!
# Barrier errors of zero mean and the average reaction rate

A reaction with true barrier E has rate A·exp(−βE), where β = 1/(kT), k is Boltzmann's constant and T the temperature. Each potential in an ensemble of machine-learned potentials predicts a barrier E + δ, and so a rate A·exp(−β(E + δ)). Two error distributions of mean zero and standard deviation s are compared: a Gaussian, with weight proportional to exp(−δ²/(2s²)), and an equally weighted pair δ = ±s, whose mean rate is ⟨r⟩ = A·exp(−βE)·cosh(βs). A, E and s are independent of temperature. The apparent activation energy is −d ln⟨r⟩/dβ; the constant A does not contribute to it and is omitted.

In the theorems, b is β, w is s, d is the barrier error δ, and q is the true barrier E; b, w and q are positive. The derivative is taken with respect to b.
-/

open Real

namespace BarrierErrorsOfZeroMeanAnd

/-- The exponent −βδ − δ²/(2s²) of the rate-weighted Gaussian error distribution equals −(δ + βs²)²/(2s²) + β²s²/2. This is the exponent of a Gaussian of the same width centred at −βs², plus a term independent of δ. -/
theorem rate_weighted_gaussian_exponent_completed_square (b w d : ℝ) (hb : 0 < b) (hw : 0 < w) :
    (-b) * d - d ^ 2 / (2 * w ^ 2) = (-(d + b * w ^ 2) ^ 2) / (2 * w ^ 2) + b ^ 2 * w ^ 2 / 2 := by
  field_simp
  ring

/-- For two potentials with barrier errors ±s, the apparent activation energy −d/dβ ln[exp(−βE)·cosh(βs)] equals E − s·tanh(βs). -/
theorem apparent_activation_energy_of_error_pair (b w q : ℝ) (hb : 0 < b) (hw : 0 < w) (hq : 0 < q) :
    -deriv (fun b ↦ log (exp ((-b) * q) * cosh (b * w))) b = q - w * tanh (b * w) := by
  have hder : HasDerivAt (fun b ↦ log (exp ((-b) * q) * cosh (b * w))) _ b :=
    (((hasDerivAt_id' _).fun_neg.mul_const q).exp.fun_mul ((hasDerivAt_id' _).mul_const w).cosh).log (by positivity)
  rw [hder.deriv]
  simp only [Real.sinh_eq, Real.cosh_eq, Real.tanh_eq_sinh_div_cosh]
  field_simp
  ring

end BarrierErrorsOfZeroMeanAnd
